import Mathlib

/-!
# Polarisation of electron-excited Lyman α with fine and hyperfine structure

Unpolarised electrons moving along z excite unpolarised H(1s) to 2p in sudden, spin-independent collisions, without cascades or external fields. Q0 is the cross section for m_L=0 and Q1 that for each of m_L=±1; write Q=Q0+2·Q1 and D=Q0−Q1. At 90° to the beam, the Lyman α polarisation is P=(W∥−W⊥)/(W∥+W⊥). The time-integrated intensities W∥ and W⊥, polarised parallel and perpendicular to z, are taken as proportional to Q+2·G·D and Q−G·D, where G is the depolarisation factor.

Three values are taken as given: G=1 without spin coupling; G=1/3 when the fine-structure frequency far exceeds the decay rate Γ; and G=[5/8+(3/8)/(1+x²)]/3 when a nuclear spin 1/2 also couples, much more weakly than the fine structure. Here x=ω/Γ, with ħω the splitting between F=1 and F=2 in the j=3/2 level. The variable et stands for η=(3/8)x²/(1+x²), the fractional reduction of G by hyperfine coupling.
-/

open Real

namespace PolarisationOfElectronExcitedLymanWith

/-- For positive Q0, Q1 and G and nonzero denominators, intensities proportional to Q + 2·G·D and Q − G·D give the polarisation P = 3·G·D/(2·Q + G·D). -/
theorem polarisation_from_depolarisation_factor (Q0 Q1 G : ℝ) (hQ0 : 0 < Q0) (hQ1 : 0 < Q1) (hG : 0 < G)
    (hne : Q0 + 2 * Q1 + 2 * G * (Q0 - Q1) + (Q0 + 2 * Q1 - G * (Q0 - Q1)) ≠ 0)
    (hne1 : 2 * (Q0 + 2 * Q1) + G * (Q0 - Q1) ≠ 0) :
    (Q0 + 2 * Q1 + 2 * G * (Q0 - Q1) - (Q0 + 2 * Q1 - G * (Q0 - Q1))) / (Q0 + 2 * Q1 + 2 * G * (Q0 - Q1) + (Q0 + 2 * Q1 - G * (Q0 - Q1))) = 3 * G * (Q0 - Q1) / (2 * (Q0 + 2 * Q1) + G * (Q0 - Q1)) := by
  ring

/-- With G = 1, the value without spin coupling, the polarisation 3·G·D/(2·Q + G·D) reduces to (Q0 − Q1)/(Q0 + Q1). -/
theorem polarisation_without_spin_coupling (Q0 Q1 : ℝ) (hQ0 : 0 < Q0) (hQ1 : 0 < Q1) (hne : 2 * (Q0 + 2 * Q1) + 1 * (Q0 - Q1) ≠ 0) :
    3 * 1 * (Q0 - Q1) / (2 * (Q0 + 2 * Q1) + 1 * (Q0 - Q1)) = (Q0 - Q1) / (Q0 + Q1) := by
  grind

/-- With G = 1/3, the value for large fine-structure splitting and uncoupled nuclear spin, the polarisation is P₀ = 3(Q0 − Q1)/(7·Q0 + 11·Q1). -/
theorem polarisation_with_fine_structure (Q0 Q1 : ℝ) (hQ0 : 0 < Q0) (hQ1 : 0 < Q1)
    (hne : 2 * (Q0 + 2 * Q1) + 1 / 3 * (Q0 - Q1) ≠ 0) :
    3 * (1 / 3) * (Q0 - Q1) / (2 * (Q0 + 2 * Q1) + 1 / 3 * (Q0 - Q1)) = 3 * (Q0 - Q1) / (7 * Q0 + 11 * Q1) := by
  grind

/-- For x > 0, the depolarisation factor with hyperfine coupling, [5/8 + (3/8)/(1 + x²)]/3, equals (1 − η)/3 with η = (3/8)x²/(1 + x²). -/
theorem hyperfine_depolarisation_factor_in_terms_of_eta (x : ℝ) (hx : 0 < x) :
    (5 / 8 + 3 / 8 / (1 + x ^ 2)) / 3 = (1 - 3 / 8 * x ^ 2 / (1 + x ^ 2)) / 3 := by
  field_simp
  ring

/-- With G = (1 − η)/3 and nonzero denominators, the polarisation is 3(1 − η)(Q0 − Q1)/[(7 − η)·Q0 + (11 + η)·Q1]. -/
theorem polarisation_with_hyperfine_structure (Q0 Q1 et : ℝ) (hQ0 : 0 < Q0) (hQ1 : 0 < Q1) (het : 0 < et)
    (hne : 2 * (Q0 + 2 * Q1) + (1 - et) / 3 * (Q0 - Q1) ≠ 0)
    (hne1 : (7 - et) * Q0 + (11 + et) * Q1 ≠ 0) :
    3 * ((1 - et) / 3) * (Q0 - Q1) / (2 * (Q0 + 2 * Q1) + (1 - et) / 3 * (Q0 - Q1)) = 3 * (1 - et) * (Q0 - Q1) / ((7 - et) * Q0 + (11 + et) * Q1) := by
  field_simp
  ring

/-- For nonzero denominators, the polarisation with hyperfine coupling equals P₀(1 − η)/(1 − η·P₀/3), where P₀ = 3(Q0 − Q1)/(7·Q0 + 11·Q1) is the polarisation with fine structure alone. -/
theorem hyperfine_polarisation_in_terms_of_fine_structure_polarisation (Q0 Q1 et : ℝ) (hQ0 : 0 < Q0) (hQ1 : 0 < Q1) (het : 0 < et)
    (hne : (7 - et) * Q0 + (11 + et) * Q1 ≠ 0)
    (hne1 : 1 - et * (Q0 - Q1) / (7 * Q0 + 11 * Q1) ≠ 0) :
    3 * (1 - et) * (Q0 - Q1) / ((7 - et) * Q0 + (11 + et) * Q1) = 3 * (Q0 - Q1) / (7 * Q0 + 11 * Q1) * (1 - et) / (1 - et * (Q0 - Q1) / (7 * Q0 + 11 * Q1)) := by
  field_simp
  ring

end PolarisationOfElectronExcitedLymanWith
